import Mathlib

/-!
# Liquidus slope and spinodal of a regular solution in contact with a pure solid

A binary liquid of components A and B is in contact with pure solid A at fixed pressure. The liquid is a regular solution, and its interaction energy and the enthalpy of fusion of A are constant.

Here x is the mole fraction of A in the liquid, k the molar gas constant, Tm the melting temperature of A, L the molar enthalpy of fusion of A, and w the interaction energy per mole, which enters the molar Gibbs energy of the liquid as w·x·(1 − x). Tl is the liquidus temperature at x, where A has the same chemical potential in the liquid and in the solid. The spinodal temperature at x, where the second derivative of the liquid's molar Gibbs energy with respect to x vanishes, is 2·w·x·(1 − x)/k.
-/

open Real

namespace LiquidusSlopeAndSpinodalOfA

/-- The derivative of the liquidus temperature with respect to the mole fraction x of A is (k·Tl/x − 2·w·(1 − x)) / (L/Tm − k·log x). -/
theorem liquidus_slope_eq (x k Tm L w Tl : ℝ) (hx : 0 < x) (hk : 0 < k) (hTm : 0 < Tm) (hL : 0 < L) (hw : 0 < w)
    (hne : L / Tm - k * log x ≠ 0) (eTl : Tl = (L + w * (1 - x) ^ 2) / (L / Tm - k * log x)) :
    deriv (fun x ↦ (L + w * (1 - x) ^ 2) / (L / Tm - k * log x)) x = (k * Tl / x - 2 * w * (1 - x)) / (L / Tm - k * log x) := by
  subst eTl
  have hder : HasDerivAt (fun x ↦ (L + w * (1 - x) ^ 2) / (L / Tm - k * log x)) _ x :=
    (((((hasDerivAt_id' _).const_sub 1).fun_pow 2).const_mul w).const_add L).fun_div ((((hasDerivAt_id' _).log (by positivity)).const_mul k).const_sub (L / Tm)) hne
  rw [hder.deriv]
  grind

/-- Take the chemical potential of A in the liquid minus that in the solid, evaluated at the spinodal temperature for each x. Its derivative with respect to x is −(L/Tm − k·log x)·2·w·(1 − 2·x)/k. -/
theorem deriv_chemical_potential_difference_along_spinodal (x k Tm L w : ℝ) (hx : 0 < x) (hk : 0 < k) (hTm : 0 < Tm) (hL : 0 < L) (hw : 0 < w) :
    deriv (fun x ↦ L * (1 - 2 * w * x * (1 - x) / k / Tm) + k * (2 * w * x * (1 - x) / k) * log x + w * (1 - x) ^ 2) x = (-(L / Tm - k * log x)) * 2 * w * (1 - 2 * x) / k := by
  have hder : HasDerivAt (fun x ↦ L * (1 - 2 * w * x * (1 - x) / k / Tm) + k * (2 * w * x * (1 - x) / k) * log x + w * (1 - x) ^ 2) _ x :=
    ((((((((hasDerivAt_id' _).const_mul (2 * w)).fun_mul ((hasDerivAt_id' _).const_sub 1)).div_const k).div_const Tm).const_sub 1).const_mul L).fun_add ((((((hasDerivAt_id' _).const_mul (2 * w)).fun_mul ((hasDerivAt_id' _).const_sub 1)).div_const k).const_mul k).fun_mul ((hasDerivAt_id' _).log (by positivity)))).fun_add ((((hasDerivAt_id' _).const_sub 1).fun_pow 2).const_mul w)
  rw [hder.deriv]
  field_simp
  ring

end LiquidusSlopeAndSpinodalOfA
